import Mathlib

/-!
# Dissolved silicon in a closed slit during nitride removal: correct and wrong floor conditions

Nitride is stripped from a closed-bottom slit of width ws and depth Ls; x is depth below the mouth. A wall fraction fs = g/(1+g) is nitride (g is the nitride-to-oxide area ratio), releasing silicon with flux Js. The remaining oxide absorbs it with flux ks·(C−Css), where C is the dissolved silicon concentration and Css its saturation value. The bath holds the mouth at C0s, which lies dS below Css. Release and uptake cancel at Cms = Css+fs·Js/((1−fs)·ks). Steady diffusion without flow, with diffusivity Ds, constant wall-averaged coefficients and C uniform across the width, gives C″ = (C−Cms)/ls², with decay length ls satisfying Ds = 2(1−fs)·ks·ls²/ws.

The closed-floor profile is Cms−(Cms−C0s)·cosh((Ls−x)/ls)/cosh(Ls/ls). The wrong profile, Cw = Cms−(Cms−C0s)·cosh((x−Ls/2)/ls)/cosh(Ls/(2·ls)), comes from imposing the bath value at the impermeable floor too.
-/

open Real

namespace DissolvedSiliconInAClosedSlit

/-- At the mouth, x = 0, the wrong profile equals the bath concentration C0s. -/
theorem wrong_profile_at_mouth_eq_bath (Ls ls ks Js g C0s dS : ℝ) (hLs : 0 < Ls) (hls : 0 < ls) (hks : 0 < ks) (hJs : 0 < Js)
    (hg : 0 < g) (hC0s : 0 < C0s) (hdS : 0 < dS) (hne : (1 - g / (1 + g)) * ks ≠ 0) :
    C0s + dS + g / (1 + g) * Js / ((1 - g / (1 + g)) * ks) - (C0s + dS + g / (1 + g) * Js / ((1 - g / (1 + g)) * ks) - C0s) * cosh ((0 - Ls / 2) / ls) / cosh (Ls / (2 * ls)) = C0s := by
  simp only [Real.sinh_eq, Real.cosh_eq, Real.tanh_eq_sinh_div_cosh]
  field_simp
  ring

/-- At the floor, x = Ls, the wrong profile also equals the bath concentration C0s. -/
theorem wrong_profile_at_floor_eq_bath (Ls ls ks Js g C0s dS : ℝ) (hLs : 0 < Ls) (hls : 0 < ls) (hks : 0 < ks) (hJs : 0 < Js)
    (hg : 0 < g) (hC0s : 0 < C0s) (hdS : 0 < dS) (hne : (1 - g / (1 + g)) * ks ≠ 0) :
    C0s + dS + g / (1 + g) * Js / ((1 - g / (1 + g)) * ks) - (C0s + dS + g / (1 + g) * Js / ((1 - g / (1 + g)) * ks) - C0s) * cosh ((Ls - Ls / 2) / ls) / cosh (Ls / (2 * ls)) = C0s := by
  field_simp
  ring

/-- For the wrong profile, the diffusive flux into the floor, −Ds times the slope at x = Ls, equals Ds·(Cms − C0s)·tanh(Ls/(2·ls))/ls. -/
theorem wrong_profile_flux_into_floor (Ls ls ws ks Js g C0s dS Css fs Cms Ds : ℝ) (hLs : 0 < Ls) (hls : 0 < ls) (hws : 0 < ws)
    (hks : 0 < ks) (hJs : 0 < Js) (hg : 0 < g) (hC0s : 0 < C0s) (hdS : 0 < dS)
    (hne : (1 - fs) * ks ≠ 0) (hne1 : (1 - g / (1 + g)) * ks ≠ 0) (eCss : Css = C0s + dS)
    (efs : fs = g / (1 + g)) (eCms : Cms = Css + fs * Js / ((1 - fs) * ks))
    (eDs : Ds = 2 * (1 - fs) * ks * ls ^ 2 / ws) :
    (-Ds) * deriv (fun x ↦ C0s + dS + g / (1 + g) * Js / ((1 - g / (1 + g)) * ks) - (C0s + dS + g / (1 + g) * Js / ((1 - g / (1 + g)) * ks) - C0s) * cosh ((x - Ls / 2) / ls) / cosh (Ls / (2 * ls))) Ls = Ds * (Cms - C0s) * tanh (Ls / (2 * ls)) / ls := by
  subst eDs eCms efs eCss
  have hder : HasDerivAt (fun x ↦ C0s + dS + g / (1 + g) * Js / ((1 - g / (1 + g)) * ks) - (C0s + dS + g / (1 + g) * Js / ((1 - g / (1 + g)) * ks) - C0s) * cosh ((x - Ls / 2) / ls) / cosh (Ls / (2 * ls))) _ Ls :=
    (((((hasDerivAt_id' _).sub_const (Ls / 2)).div_const ls).cosh.const_mul (C0s + dS + g / (1 + g) * Js / ((1 - g / (1 + g)) * ks) - C0s)).div_const (cosh (Ls / (2 * ls)))).const_sub (C0s + dS + g / (1 + g) * Js / ((1 - g / (1 + g)) * ks))
  rw [hder.deriv]
  simp only [Real.sinh_eq, Real.cosh_eq, Real.tanh_eq_sinh_div_cosh]
  field_simp
  ring

/-- The closed-floor profile has zero derivative with respect to x at the floor, x = Ls. -/
theorem closed_floor_profile_zero_slope_at_floor (Ls ls ks Js g C0s dS : ℝ) (hLs : 0 < Ls) (hls : 0 < ls) (hks : 0 < ks) (hJs : 0 < Js)
    (hg : 0 < g) (hC0s : 0 < C0s) (hdS : 0 < dS) (hne : (1 - g / (1 + g)) * ks ≠ 0) :
    deriv (fun x ↦ C0s + dS + g / (1 + g) * Js / ((1 - g / (1 + g)) * ks) - (C0s + dS + g / (1 + g) * Js / ((1 - g / (1 + g)) * ks) - C0s) * cosh ((Ls - x) / ls) / cosh (Ls / ls)) Ls = 0 := by
  have hder : HasDerivAt (fun x ↦ C0s + dS + g / (1 + g) * Js / ((1 - g / (1 + g)) * ks) - (C0s + dS + g / (1 + g) * Js / ((1 - g / (1 + g)) * ks) - C0s) * cosh ((Ls - x) / ls) / cosh (Ls / ls)) _ Ls :=
    (((((hasDerivAt_id' _).const_sub Ls).div_const ls).cosh.const_mul (C0s + dS + g / (1 + g) * Js / ((1 - g / (1 + g)) * ks) - C0s)).div_const (cosh (Ls / ls))).const_sub (C0s + dS + g / (1 + g) * Js / ((1 - g / (1 + g)) * ks))
  rw [hder.deriv]
  norm_num

/-- At the mouth, x = 0, the closed-floor profile equals the bath concentration C0s. -/
theorem closed_floor_profile_at_mouth_eq_bath (Ls ls ks Js g C0s dS : ℝ) (hLs : 0 < Ls) (hls : 0 < ls) (hks : 0 < ks) (hJs : 0 < Js)
    (hg : 0 < g) (hC0s : 0 < C0s) (hdS : 0 < dS) (hne : (1 - g / (1 + g)) * ks ≠ 0) :
    C0s + dS + g / (1 + g) * Js / ((1 - g / (1 + g)) * ks) - (C0s + dS + g / (1 + g) * Js / ((1 - g / (1 + g)) * ks) - C0s) * cosh ((Ls - 0) / ls) / cosh (Ls / ls) = C0s := by
  field_simp
  ring

/-- For the closed-floor profile, the diffusive outflow through the mouth per unit length of slit, ws·Ds times the slope at x = 0, equals ws·Ds·(Cms − C0s)·tanh(Ls/ls)/ls. -/
theorem closed_floor_profile_outflow_at_mouth (Ls ls ws ks Js g C0s dS Css fs Cms Ds : ℝ) (hLs : 0 < Ls) (hls : 0 < ls) (hws : 0 < ws)
    (hks : 0 < ks) (hJs : 0 < Js) (hg : 0 < g) (hC0s : 0 < C0s) (hdS : 0 < dS)
    (hne : (1 - fs) * ks ≠ 0) (hne1 : (1 - g / (1 + g)) * ks ≠ 0) (eCss : Css = C0s + dS)
    (efs : fs = g / (1 + g)) (eCms : Cms = Css + fs * Js / ((1 - fs) * ks))
    (eDs : Ds = 2 * (1 - fs) * ks * ls ^ 2 / ws) :
    ws * Ds * deriv (fun x ↦ C0s + dS + g / (1 + g) * Js / ((1 - g / (1 + g)) * ks) - (C0s + dS + g / (1 + g) * Js / ((1 - g / (1 + g)) * ks) - C0s) * cosh ((Ls - x) / ls) / cosh (Ls / ls)) 0 = ws * Ds * (Cms - C0s) * tanh (Ls / ls) / ls := by
  subst eDs eCms efs eCss
  have hder : HasDerivAt (fun x ↦ C0s + dS + g / (1 + g) * Js / ((1 - g / (1 + g)) * ks) - (C0s + dS + g / (1 + g) * Js / ((1 - g / (1 + g)) * ks) - C0s) * cosh ((Ls - x) / ls) / cosh (Ls / ls)) _ 0 :=
    (((((hasDerivAt_id' _).const_sub Ls).div_const ls).cosh.const_mul (C0s + dS + g / (1 + g) * Js / ((1 - g / (1 + g)) * ks) - C0s)).div_const (cosh (Ls / ls))).const_sub (C0s + dS + g / (1 + g) * Js / ((1 - g / (1 + g)) * ks))
  rw [hder.deriv]
  simp only [Real.sinh_eq, Real.cosh_eq, Real.tanh_eq_sinh_div_cosh]
  field_simp
  ring

/-- At a depth x > 0, the derivative of the closed-floor profile with respect to x is (Cms − C0s)·sinh((Ls − x)/ls)/(ls·cosh(Ls/ls)). -/
theorem closed_floor_profile_slope (x Ls ls ks Js g C0s dS Css fs Cms : ℝ) (hx : 0 < x) (hLs : 0 < Ls) (hls : 0 < ls)
    (hks : 0 < ks) (hJs : 0 < Js) (hg : 0 < g) (hC0s : 0 < C0s) (hdS : 0 < dS)
    (hne : (1 - fs) * ks ≠ 0) (hne1 : (1 - g / (1 + g)) * ks ≠ 0) (eCss : Css = C0s + dS)
    (efs : fs = g / (1 + g)) (eCms : Cms = Css + fs * Js / ((1 - fs) * ks)) :
    deriv (fun x ↦ C0s + dS + g / (1 + g) * Js / ((1 - g / (1 + g)) * ks) - (C0s + dS + g / (1 + g) * Js / ((1 - g / (1 + g)) * ks) - C0s) * cosh ((Ls - x) / ls) / cosh (Ls / ls)) x = (Cms - C0s) * sinh ((Ls - x) / ls) / (ls * cosh (Ls / ls)) := by
  subst eCms efs eCss
  have hder : HasDerivAt (fun x ↦ C0s + dS + g / (1 + g) * Js / ((1 - g / (1 + g)) * ks) - (C0s + dS + g / (1 + g) * Js / ((1 - g / (1 + g)) * ks) - C0s) * cosh ((Ls - x) / ls) / cosh (Ls / ls)) _ x :=
    (((((hasDerivAt_id' _).const_sub Ls).div_const ls).cosh.const_mul (C0s + dS + g / (1 + g) * Js / ((1 - g / (1 + g)) * ks) - C0s)).div_const (cosh (Ls / ls))).const_sub (C0s + dS + g / (1 + g) * Js / ((1 - g / (1 + g)) * ks))
  rw [hder.deriv]
  ring

/-- The ratio (Cms − C0s)/(Cms − Css) equals 1 + (1 − fs)·ks·(Css − C0s)/(fs·Js), that is, one plus the ratio of oxide dissolution at the bath concentration to nitride release. -/
theorem concentration_ratio_in_terms_of_wall_rates (ks Js g C0s dS Css fs Cms : ℝ) (hks : 0 < ks) (hJs : 0 < Js) (hg : 0 < g)
    (hC0s : 0 < C0s) (hdS : 0 < dS) (hne : (1 - fs) * ks ≠ 0) (hne1 : Cms - Css ≠ 0)
    (eCss : Css = C0s + dS) (efs : fs = g / (1 + g))
    (eCms : Cms = Css + fs * Js / ((1 - fs) * ks)) :
    (Cms - C0s) / (Cms - Css) = 1 + (1 - fs) * ks * (Css - C0s) / (fs * Js) := by
  subst eCms efs eCss
  field_simp
  ring

/-- At any x > 0, the closed-floor formula for a slit of depth Ls/2 gives the same value as the wrong profile Cw for a slit of depth Ls. -/
theorem wrong_profile_eq_closed_floor_profile_of_half_depth (x Ls ls ks Js g C0s dS Css fs Cms Cw : ℝ) (hx : 0 < x) (hLs : 0 < Ls) (hls : 0 < ls)
    (hks : 0 < ks) (hJs : 0 < Js) (hg : 0 < g) (hC0s : 0 < C0s) (hdS : 0 < dS)
    (hne : (1 - fs) * ks ≠ 0) (hne1 : (1 - g / (1 + g)) * ks ≠ 0) (eCss : Css = C0s + dS)
    (efs : fs = g / (1 + g)) (eCms : Cms = Css + fs * Js / ((1 - fs) * ks))
    (eCw : Cw = Cms - (Cms - C0s) * cosh ((x - Ls / 2) / ls) / cosh (Ls / (2 * ls))) :
    C0s + dS + g / (1 + g) * Js / ((1 - g / (1 + g)) * ks) - (C0s + dS + g / (1 + g) * Js / ((1 - g / (1 + g)) * ks) - C0s) * cosh ((Ls / 2 - x) / ls) / cosh (Ls / 2 / ls) = Cw := by
  subst eCw eCms efs eCss
  simp only [Real.sinh_eq, Real.cosh_eq, Real.tanh_eq_sinh_div_cosh]
  field_simp
  ring

end DissolvedSiliconInAClosedSlit
